import Mathlib

/-!
# Langmuir adsorption on two kinds of site

An ideal gas adsorbs at a fixed temperature T on a surface with two kinds of site, present in equal numbers. Each site holds at most one molecule, and the molecules do not interact. The energies released on adsorption are E₀ + Δ·k_BT for one kind and E₀ − Δ·k_BT for the other.

The variable z = Kp is the pressure p times the equilibrium constant K of a site with energy E₀. The number s = exp(−Δ) sets the Langmuir coverages of the two kinds, z/(z + s) and z/(z + 1/s). The number g = cosh Δ = (s + 1/s)/2 describes the same splitting. The odds of occupation are the total coverage θ divided by 1 − θ, which gives z(z + g)/(1 + gz). Their exponent is the derivative of ln(θ/(1 − θ)) with respect to ln z.
-/

open Real

namespace LangmuirAdsorptionOnTwoKindsOf

/-- The mean of the Langmuir coverages of the two kinds of site equals the single fraction z(z + (s + 1/s)/2)/(z² + (s + 1/s)z + 1). -/
theorem two_site_coverage_eq_single_fraction (z s : ℝ) (hz : 0 < z) (hs : 0 < s) :
    (z / (z + s) + z / (z + 1 / s)) / 2 = z * (z + (s + 1 / s) / 2) / (z ^ 2 + (s + 1 / s) * z + 1) := by
  field_simp
  ring

/-- For the odds of occupation z(z + g)/(1 + gz), the exponent at z is 1 − (g² − 1)/(1 + g² + g(z + 1/z)). -/
theorem two_site_odds_exponent (z g : ℝ) (hz : 0 < z) (hg : 0 < g) :
    z * deriv (fun z ↦ log (z * (z + g) / (1 + g * z))) z = 1 - (g ^ 2 - 1) / (1 + g ^ 2 + g * (z + 1 / z)) := by
  have hder : HasDerivAt (fun z ↦ log (z * (z + g) / (1 + g * z))) _ z :=
    (((hasDerivAt_id' _).fun_mul ((hasDerivAt_id' _).add_const g)).fun_div (((hasDerivAt_id' _).const_mul g).const_add 1) (by positivity)).log (by positivity)
  rw [hder.deriv]
  field_simp
  ring

end LangmuirAdsorptionOnTwoKindsOf
